import Mathlib

/-!
# Discharge, recovery and gated charge of a passively quenched silicon photomultiplier microcell

A silicon photomultiplier microcell is modelled as a diode (capacitance cd, conducting resistance rd) in series with a quench resistor rq shunted by a capacitance cq; ct = cd+cq. The elements are linear, and the cell voltage stays at breakdown plus the overvoltage v. An avalanche starts at time t = 0. The voltage w across rq obeys the node equation: ct·dw/dt + w/rq equals the avalanche current, which is (v−w)/rd during discharge and zero after quenching.

During discharge, won is w and ion is the avalanche current, with asymptote iinf = v/(rq+rd) and time constant tds = ct·rq·rd/(rq+rd). For rd → 0, recovery follows w = v·exp(−t/ts), with ts = rq·ct; the load current is a spike of charge v·cq plus a tail of amplitude i0 = v·cd/(rq·ct). A gate including the spike and closing at time tg collects Qg = v·(cq+cd·(1−exp(−xs))), where xs = tg/ts.
-/

open Real

namespace DischargeRecoveryAndGatedChargeOf

/-- The discharge voltage won = iinf·rq·(1 − exp(−t/tds)) across the quench resistor satisfies the node equation with the avalanche current (v − won)/rd. -/
theorem discharge_voltage_solves_node_equation (t v cd cq rq rd ct iinf tds won : ℝ) (ht : 0 < t) (hv : 0 < v) (hcd : 0 < cd)
    (hcq : 0 < cq) (hrq : 0 < rq) (hrd : 0 < rd) (ect : ct = cd + cq)
    (eiinf : iinf = v / (rq + rd)) (etds : tds = ct * rq * rd / (rq + rd))
    (ewon : won = iinf * rq * (1 - exp ((-t) / tds))) :
    ct * deriv (fun t ↦ v / (rq + rd) * rq * (1 - exp ((-t) / ((cd + cq) * rq * rd / (rq + rd))))) t + won / rq = (v - won) / rd := by
  subst ewon etds eiinf ect
  have hder : HasDerivAt (fun t ↦ v / (rq + rd) * rq * (1 - exp ((-t) / ((cd + cq) * rq * rd / (rq + rd))))) _ t :=
    (((hasDerivAt_id' _).fun_neg.div_const ((cd + cq) * rq * rd / (rq + rd))).exp.const_sub 1).const_mul (v / (rq + rd) * rq)
  rw [hder.deriv]
  field_simp
  ring

/-- With the discharge voltage won, the avalanche current (v − won)/rd equals iinf + (v/rd − iinf)·exp(−t/tds). -/
theorem avalanche_current_during_discharge (t v cd cq rq rd iinf ct tds ion won : ℝ) (ht : 0 < t) (hv : 0 < v) (hcd : 0 < cd)
    (hcq : 0 < cq) (hrq : 0 < rq) (hrd : 0 < rd) (eiinf : iinf = v / (rq + rd))
    (ect : ct = cd + cq) (etds : tds = ct * rq * rd / (rq + rd))
    (eion : ion = iinf + (v / rd - iinf) * exp ((-t) / tds))
    (ewon : won = iinf * rq * (1 - exp ((-t) / tds))) :
    (v - won) / rd = ion := by
  subst ewon eion etds ect eiinf
  field_simp
  ring

/-- The recovery voltage w = v·exp(−t/ts) satisfies the node equation with zero avalanche current, ct·dw/dt + w/rq = 0. -/
theorem recovery_voltage_solves_node_equation (t v cd cq rq ct ts : ℝ) (ht : 0 < t) (hv : 0 < v) (hcd : 0 < cd) (hcq : 0 < cq)
    (hrq : 0 < rq) (ect : ct = cd + cq) (ets : ts = rq * ct) :
    ct * deriv (fun t ↦ v * exp ((-t) / (rq * (cd + cq)))) t + v * exp ((-t) / ts) / rq = 0 := by
  subst ets ect
  have hder : HasDerivAt (fun t ↦ v * exp ((-t) / (rq * (cd + cq)))) _ t :=
    ((hasDerivAt_id' _).fun_neg.div_const (rq * (cd + cq))).exp.const_mul v
  rw [hder.deriv]
  field_simp
  ring

/-- For the recovery voltage w = v·exp(−t/ts), the current w/rq + cq·dw/dt through the quench resistor and its shunt capacitance equals the tail current i0·exp(−t/ts). -/
theorem quench_branch_current_equals_tail (t v cd cq rq ct i0 ts : ℝ) (ht : 0 < t) (hv : 0 < v) (hcd : 0 < cd) (hcq : 0 < cq)
    (hrq : 0 < rq) (ect : ct = cd + cq) (ei0 : i0 = v * cd / (rq * ct)) (ets : ts = rq * ct) :
    v * exp ((-t) / ts) / rq + cq * deriv (fun t ↦ v * exp ((-t) / (rq * (cd + cq)))) t = i0 * exp ((-t) / ts) := by
  subst ets ei0 ect
  have hder : HasDerivAt (fun t ↦ v * exp ((-t) / (rq * (cd + cq)))) _ t :=
    ((hasDerivAt_id' _).fun_neg.div_const (rq * (cd + cq))).exp.const_mul v
  rw [hder.deriv]
  field_simp
  ring

/-- For the recovery voltage w = v·exp(−t/ts), the current −cd·dw/dt that recharges the diode capacitance equals the tail current i0·exp(−t/ts). -/
theorem diode_recharge_current_equals_tail (t v cd cq rq ct i0 ts : ℝ) (ht : 0 < t) (hv : 0 < v) (hcd : 0 < cd) (hcq : 0 < cq)
    (hrq : 0 < rq) (ect : ct = cd + cq) (ei0 : i0 = v * cd / (rq * ct)) (ets : ts = rq * ct) :
    (-cd) * deriv (fun t ↦ v * exp ((-t) / (rq * (cd + cq)))) t = i0 * exp ((-t) / ts) := by
  subst ets ei0 ect
  have hder : HasDerivAt (fun t ↦ v * exp ((-t) / (rq * (cd + cq)))) _ t :=
    ((hasDerivAt_id' _).fun_neg.div_const (rq * (cd + cq))).exp.const_mul v
  rw [hder.deriv]
  ring

/-- The derivative of the gated charge Qg with respect to the quench resistance rq, at fixed v, cd, cq and tg, is −v·cd·xs·exp(−xs)/rq. -/
theorem gated_charge_deriv_quench_resistance (v cd cq rq tg ct ts xs : ℝ) (hv : 0 < v) (hcd : 0 < cd) (hcq : 0 < cq) (hrq : 0 < rq)
    (htg : 0 < tg) (ect : ct = cd + cq) (ets : ts = rq * ct) (exs : xs = tg / ts) :
    deriv (fun rq ↦ v * (cq + cd * (1 - exp (-(tg / (rq * (cd + cq))))))) rq = (-v) * cd * xs * exp (-xs) / rq := by
  subst exs ets ect
  have hder : HasDerivAt (fun rq ↦ v * (cq + cd * (1 - exp (-(tg / (rq * (cd + cq))))))) _ rq :=
    (((((hasDerivAt_const _ tg).fun_div ((hasDerivAt_id' _).mul_const (cd + cq)) (by positivity)).fun_neg.exp.const_sub 1).const_mul cd).const_add cq).const_mul v
  rw [hder.deriv]
  field_simp
  ring

/-- The derivative of the gated charge Qg with respect to the shunt capacitance cq, at fixed v, cd, rq and tg, is v·(1 − (1 − cq/ct)·xs·exp(−xs)). -/
theorem gated_charge_deriv_shunt_capacitance (v cd cq rq tg ct ts xs : ℝ) (hv : 0 < v) (hcd : 0 < cd) (hcq : 0 < cq) (hrq : 0 < rq)
    (htg : 0 < tg) (ect : ct = cd + cq) (ets : ts = rq * ct) (exs : xs = tg / ts) :
    deriv (fun cq ↦ v * (cq + cd * (1 - exp (-(tg / (rq * (cd + cq))))))) cq = v * (1 - (1 - cq / ct) * xs * exp (-xs)) := by
  subst exs ets ect
  have hder : HasDerivAt (fun cq ↦ v * (cq + cd * (1 - exp (-(tg / (rq * (cd + cq))))))) _ cq :=
    ((hasDerivAt_id' _).fun_add ((((hasDerivAt_const _ tg).fun_div (((hasDerivAt_id' _).const_add cd).const_mul rq) (by positivity)).fun_neg.exp.const_sub 1).const_mul cd)).const_mul v
  rw [hder.deriv]
  field_simp
  ring

/-- The derivative of the gated charge Qg with respect to the diode capacitance cd, at fixed v, cq, rq and tg, is v·(1 − exp(−xs) − (1 − cq/ct)·xs·exp(−xs)). -/
theorem gated_charge_deriv_diode_capacitance (v cd cq rq tg ct ts xs : ℝ) (hv : 0 < v) (hcd : 0 < cd) (hcq : 0 < cq) (hrq : 0 < rq)
    (htg : 0 < tg) (ect : ct = cd + cq) (ets : ts = rq * ct) (exs : xs = tg / ts) :
    deriv (fun cd ↦ v * (cq + cd * (1 - exp (-(tg / (rq * (cd + cq))))))) cd = v * (1 - exp (-xs) - (1 - cq / ct) * xs * exp (-xs)) := by
  subst exs ets ect
  have hder : HasDerivAt (fun cd ↦ v * (cq + cd * (1 - exp (-(tg / (rq * (cd + cq))))))) _ cd :=
    (((hasDerivAt_id' _).fun_mul (((hasDerivAt_const _ tg).fun_div (((hasDerivAt_id' _).add_const cq).const_mul rq) (by positivity)).fun_neg.exp.const_sub 1)).const_add cq).const_mul v
  rw [hder.deriv]
  field_simp
  ring

end DischargeRecoveryAndGatedChargeOf
